import Mathlib

/-!
# Breakdown threshold for the charge on an insulating film across a Townsend gas gap

An insulating film (thickness t, relative permittivity εᵣ, grounded back, no volume charge) carries a uniform surface charge facing a parallel grounded plate across a gas gap of width d. Two formulas serve as premises. Electrostatics gives the threshold charge per area for breakdown, ε₀V_b(1/s + 1/d), with s = t/εᵣ. Townsend's model gives the breakdown voltage V_b = Bpd₀x/ln x for x > 1 (Paschen's law), with x = d/d₀ and d₀ = ln(1 + 1/γ)/(Ap). Here electrons make Ap·exp(−Bp/E) ionizations per length in a field E, and each ion releases on average γ electrons at the cathode.

In the theorems, x is the reduced gap d/d₀, ds is the length d₀, ks is the reduced thickness k = s/d₀, e0 is the vacuum permittivity ε₀, ps is the pressure p, bs is the gas's coefficient B, and log is the natural logarithm.
-/

open Real

namespace BreakdownThresholdForTheChargeOn

/-- For x > 0 with ln x ≠ 0, the reduced Paschen voltage V_b/(Bpd₀) = x/ln x has derivative (ln x − 1)/(ln x)² with respect to the reduced gap x. -/
theorem deriv_reduced_paschen_voltage (x : ℝ) (hx : 0 < x) (hne : log x ≠ 0) (hne1 : (log x) ^ 2 ≠ 0) :
    deriv (fun x ↦ x / log x) x = (log x - 1) / (log x) ^ 2 := by
  have hder : HasDerivAt (fun x ↦ x / log x) _ x :=
    (hasDerivAt_id' _).fun_div ((hasDerivAt_id' _).log (by positivity)) hne
  rw [hder.deriv]
  field_simp

/-- With V_b = Bpd₀x/ln x, s = kd₀ and d = xd₀, the threshold charge per area ε₀V_b(1/s + 1/d) equals ε₀Bp(1 + x/k)/ln x, for positive parameters and x > 0 with ln x ≠ 0. -/
theorem threshold_charge_in_reduced_variables (ds e0 ks ps bs x : ℝ) (hds : 0 < ds) (he0 : 0 < e0) (hks : 0 < ks) (hps : 0 < ps)
    (hbs : 0 < bs) (hx : 0 < x) (hne : log x ≠ 0) :
    e0 * (bs * ps * ds * x / log x) * (1 / (ks * ds) + 1 / (x * ds)) = e0 * bs * ps * (1 + x / ks) / log x := by
  field_simp
  ring

/-- For k > 0 and x > 0 with ln x ≠ 0, the threshold charge per area in units of ε₀Bp, (1 + x/k)/ln x, has derivative [x(ln x − 1) − k]/[kx(ln x)²] with respect to the reduced gap x. -/
theorem deriv_reduced_threshold_charge (ks x : ℝ) (hks : 0 < ks) (hx : 0 < x) (hne : log x ≠ 0)
    (hne1 : ks * x * (log x) ^ 2 ≠ 0) :
    deriv (fun x ↦ (1 + x / ks) / log x) x = (x * (log x - 1) - ks) / (ks * x * (log x) ^ 2) := by
  have hder : HasDerivAt (fun x ↦ (1 + x / ks) / log x) _ x :=
    (((hasDerivAt_id' _).div_const ks).const_add 1).fun_div ((hasDerivAt_id' _).log (by positivity)) hne
  rw [hder.deriv]
  field_simp
  ring

/-- For x > 0, the term x(ln x − 1) in the numerator of the slope of the reduced threshold charge has derivative ln x with respect to x. -/
theorem deriv_threshold_slope_numerator_term (x : ℝ) (hx : 0 < x) :
    deriv (fun x ↦ x * (log x - 1)) x = log x := by
  have hder : HasDerivAt (fun x ↦ x * (log x - 1)) _ x :=
    (hasDerivAt_id' _).fun_mul (((hasDerivAt_id' _).log (by positivity)).sub_const 1)
  rw [hder.deriv]
  field_simp
  ring

end BreakdownThresholdForTheChargeOn
